import Mathlib

/-!
# Energy ratio and capacitance exponent for a power-law output capacitance

The differential output capacitance of a switch is proportional to v^(−m), where v is the voltage across it and m > 0. The switch is charged from zero to a final voltage V.

In a planar junction with zero built-in potential, let the fixed charge density be odd in the position x and its magnitude proportional to |x|^(nm1 − 1), with x = 0 at the junction plane. In the depletion approximation, the stored energy divided by the product of charge and V is then nm1/(2·nm1 + 1), and nm1 = (1 − m)/m.

The symbol kap is the energy-related effective capacitance divided by the time-related one, both taken between zero and V. The fixed capacitance that stores the same energy at V is the energy-related one; the fixed capacitance that a constant current charges to V in the same time is the time-related one. The relation kap = 2(1 − m)/(2 − m) is a premise.
-/

open Real

namespace EnergyRatioAndCapacitanceExponentFor

/-- If nm1 = (1 − m)/m, the junction's energy ratio nm1/(2·nm1 + 1) equals (1 − m)/(2 − m). -/
theorem junction_energy_ratio_in_terms_of_capacitance_exponent (m nm1 : ℝ) (hm : 0 < m) (hne : 2 * nm1 + 1 ≠ 0) (hne1 : 2 - m ≠ 0)
    (enm1 : nm1 = (1 - m) / m) :
    nm1 / (2 * nm1 + 1) = (1 - m) / (2 - m) := by
  subst enm1
  grind

/-- If the ratio of the effective capacitances is kap = 2(1 − m)/(2 − m), the exponent m of the capacitance law equals 2(1 − kap)/(2 − kap). -/
theorem capacitance_exponent_from_effective_capacitance_ratio (m kap : ℝ) (hm : 0 < m) (hne : 2 - m ≠ 0) (hne1 : 2 - kap ≠ 0)
    (ekap : kap = 2 * (1 - m) / (2 - m)) :
    2 * (1 - kap) / (2 - kap) = m := by
  subst ekap
  field_simp
  ring

end EnergyRatioAndCapacitanceExponentFor
